import Mathlib

/-!
# Rounded top of an ideally etched sidewall spacer

A conformal film of thickness u covers a mandrel with vertical walls and sharp corners. A vertical etch lowers every column of film at the same rate r, without reflection or redeposition; tau is the etch time. Beside the mandrel, the film's top is a quarter circle of radius u whose centre descends along the mandrel wall. The arc ends at the shoulder, the top of the vertical outer wall.

A surface point moving along the arc's normal lies at horizontal distance u/cosh q from the mandrel wall, where q = q0 + r·tau/u and the constant q0 labels the point. There the normal makes an angle θ with the vertical, with sin θ = 1/cosh q and cos θ = tanh q.

The symbol x is the horizontal distance inward from the outer wall, so u − x is the distance from the mandrel wall.
-/

open Real

namespace RoundedTopOfAnIdeallyEtched

/-- For positive u, r, tau and q0, the horizontal position u/cosh q of a point on the arc, with q = q0 + r·tau/u, has derivative −r·tanh q/cosh q with respect to the etch time tau. -/
theorem horizontal_velocity_of_arc_point (u r tau q0 : ℝ) (hu : 0 < u) (hr : 0 < r) (htau : 0 < tau) (hq0 : 0 < q0) :
    deriv (fun tau ↦ u / cosh (q0 + r * tau / u)) tau = (-r) * tanh (q0 + r * tau / u) / cosh (q0 + r * tau / u) := by
  have hder : HasDerivAt (fun tau ↦ u / cosh (q0 + r * tau / u)) _ tau :=
    (hasDerivAt_const _ u).fun_div ((((hasDerivAt_id' _).const_mul r).div_const u).const_add q0).cosh (by positivity)
  rw [hder.deriv]
  simp only [Real.sinh_eq, Real.cosh_eq, Real.tanh_eq_sinh_div_cosh]
  field_simp
  ring

/-- The expression u² − (u − x)², the squared height of the arc above the shoulder at a distance x inside the outer wall, equals x(2u − x). -/
theorem squared_arc_height_above_shoulder (x u : ℝ) (hx : 0 < x) (hu : 0 < u) :
    u ^ 2 - (u - x) ^ 2 = x * (2 * u - x) := by
  ring

end RoundedTopOfAnIdeallyEtched
